import Mathlib

/-!
# Carrier profile and microwave resistance correction of a p-i-n diode

A forward-biased p-i-n diode has an intrinsic layer of width W and ambipolar diffusion length L. The one-dimensional model assumes equal electron and hole densities, constant mobilities μn and μp, the Einstein relation, and recombination only within the layer, with constant lifetime. B = (μn − μp)/(μn + μp), and s is the position from the layer's centre in units of W/2: −1 at the p⁺ contact, +1 at the n⁺ contact.

Two results are taken as given. The carrier density divided by its mean is ν(s) = u[cosh(us)/sinh u − B sinh(us)/cosh u], with u = W/(2L). With this density fixed at microwave frequencies, the resistance exceeds its uniform-density value by the fraction (W/(2L))⁴(1/45 + B²/3), to leading order in W/L.

In the first theorem u means W/(2L); in the second, u means W/L.
-/

open Real

namespace CarrierProfileAndMicrowaveResistanceCorrection

/-- For u = W/(2L) > 0, the derivative of the normalized carrier density ν with respect to s at the n⁺ contact, s = 1, is u²(1 − B). -/
theorem density_profile_slope_at_n_contact (u B : ℝ) (hu : 0 < u) :
    deriv (fun s ↦ u * (cosh (u * s) / sinh u - B * sinh (u * s) / cosh u)) 1 = u ^ 2 * (1 - B) := by
  have hder : HasDerivAt (fun s ↦ u * (cosh (u * s) / sinh u - B * sinh (u * s) / cosh u)) _ 1 :=
    ((((hasDerivAt_id' _).const_mul u).cosh.div_const (sinh u)).fun_sub ((((hasDerivAt_id' _).const_mul u).sinh.const_mul B).div_const (cosh u))).const_mul u
  rw [hder.deriv]
  field_simp

/-- With u = W/L > 0, the expression (u/2)⁴(1/45 + B²/3) for the leading relative correction to the resistance equals u⁴(1 + 15B²)/720. -/
theorem resistance_correction_in_terms_of_width_over_diffusion_length (u B : ℝ) (hu : 0 < u) :
    (u / 2) ^ 4 * (1 / 45 + B ^ 2 / 3) = u ^ 4 * (1 + 15 * B ^ 2) / 720 := by
  ring

end CarrierProfileAndMicrowaveResistanceCorrection
